import Mathlib

/-!
# Initial reactant profile in a bare cylindrical hole

A cylindrical hole of diameter d and length L is open at x = 0 to a gas of reactant density n0 and closed by a floor at x = L that consumes nothing. Molecules collide only with the walls and leave them by the cosine law. They react irreversibly with the bare side wall with probability b per impact, where b ≪ 1 and L ≫ d. The quasi-steady density at position x is then n0 · cosh(h(1 − x/L)) / cosh h, with the Thiele modulus h = (L/d)√(3b), which is also written hh. Further, v is the mean thermal speed of the molecules, D = dv/3 their diffusion coefficient along the hole, and Ns the number of reactant molecules that a unit area of bare wall can take up.
-/

open Real

namespace InitialReactantProfileInABare

/-- At the mouth of the hole, x = 0, the density profile takes the value n0 of the outside gas. -/
theorem density_at_mouth_eq_outside_density (L d b n0 : ℝ) (hL : 0 < L) (hd : 0 < d) (hb : 0 < b) (hn0 : 0 < n0) :
    n0 * cosh (L / d * √(3 * b) * (1 - 0 / L)) / cosh (L / d * √(3 * b)) = n0 := by
  field_simp
  ring

/-- The derivative of the density profile with respect to x is zero at the floor, x = L. -/
theorem density_gradient_at_floor_eq_zero (L d b n0 : ℝ) (hL : 0 < L) (hd : 0 < d) (hb : 0 < b) (hn0 : 0 < n0) :
    deriv (fun x ↦ n0 * cosh (L / d * √(3 * b) * (1 - x / L)) / cosh (L / d * √(3 * b))) L = 0 := by
  have hder : HasDerivAt (fun x ↦ n0 * cosh (L / d * √(3 * b) * (1 - x / L)) / cosh (L / d * √(3 * b))) _ L :=
    (((((hasDerivAt_id' _).div_const L).const_sub 1).const_mul (L / d * √(3 * b))).cosh.const_mul n0).div_const (cosh (L / d * √(3 * b)))
  rw [hder.deriv]
  simp only [Real.sinh_eq, Real.cosh_eq, Real.tanh_eq_sinh_div_cosh]
  field_simp
  ring

/-- The decay time of the slowest deviation from the quasi-steady profile, L²/(D(hh² + π²/4)), is divided by the time for consuming the wall sites at the mouth at the initial rate, 4Ns/(b n0 v). The ratio equals hh²/(hh² + π²/4) times n0 d/(4Ns). -/
theorem gas_relaxation_time_div_site_consumption_time (L d b v n0 Ns D hh : ℝ) (hL : 0 < L) (hd : 0 < d) (hb : 0 < b) (hv : 0 < v)
    (hn0 : 0 < n0) (hNs : 0 < Ns) (eD : D = d * v / 3) (ehh : hh = L / d * √(3 * b)) :
    L ^ 2 / (D * (hh ^ 2 + π ^ 2 / 4)) / (4 * Ns / (b * n0 * v)) = hh ^ 2 / (hh ^ 2 + π ^ 2 / 4) * n0 * d / (4 * Ns) := by
  subst ehh eD
  grind

end InitialReactantProfileInABare
